import Mathlib

/-!
# Stationary point of the Stoner trial energy of a metal in a uniform field

A metal is treated in the local spin density approximation at zero temperature, with collinear spins and no spin–orbit coupling. Its unpolarised state is given a trial spin density M·g, where g is the mean probability density of the states at the Fermi energy, normalised to one per cell, and M is the moment per cell in Bohr magnetons. A uniform field B contributes the energy −bM, with b = μ_B·B. To second order, the energy change per cell, taken here as a premise, is

ΔE(M) = (1 − J·D)·M²/(4D) − b·M.

D is the density of states at the Fermi energy per spin and per cell. J is the Stoner parameter, an energy: J = −2∫K·g² d³r over the cell, with K the exchange–correlation spin kernel. Both theorems assume that D, J and b are positive and that J·D ≠ 1.
-/

open Real

namespace StationaryPointOfTheStonerTrial

/-- The derivative of the trial energy ΔE with respect to the moment M vanishes at M = 2Db/(1 − JD). -/
theorem trial_energy_stationary_at_stoner_moment (D J b : ℝ) (hD : 0 < D) (hJ : 0 < J) (hb : 0 < b) (hne : 1 - J * D ≠ 0) :
    deriv (fun M ↦ (1 - J * D) * M ^ 2 / (4 * D) - b * M) (2 * D * b / (1 - J * D)) = 0 := by
  have hder : HasDerivAt (fun M ↦ (1 - J * D) * M ^ 2 / (4 * D) - b * M) _ (2 * D * b / (1 - J * D)) :=
    ((((hasDerivAt_id' _).fun_pow 2).const_mul (1 - J * D)).div_const (4 * D)).fun_sub ((hasDerivAt_id' _).const_mul b)
  rw [hder.deriv]
  grind

/-- At the moment M = 2Db/(1 − JD), the trial energy ΔE equals −Db²/(1 − JD). -/
theorem trial_energy_value_at_stoner_moment (D J b : ℝ) (hD : 0 < D) (hJ : 0 < J) (hb : 0 < b) (hne : 1 - J * D ≠ 0) :
    (1 - J * D) * (2 * D * b / (1 - J * D)) ^ 2 / (4 * D) - b * (2 * D * b / (1 - J * D)) = (-D) * b ^ 2 / (1 - J * D) := by
  field_simp
  ring

end StationaryPointOfTheStonerTrial
